import Mathlib

/-!
# H₂⁺: distance derivatives of the two-orbital integrals and of the long-range polarisation energy

In H₂⁺, two clamped protons A and B at distance R share one electron; atomic units are used. The two-orbital model uses normalised 1s functions a and b centred on A and B, with exponent q held constant as R varies; rho = qR. With r_B the electron's distance from B, these closed forms are taken as given:

S = ⟨a|b⟩ = exp(−rho)(1 + rho + rho²/3),
J = ⟨a|1/r_B|a⟩ = [1 − (1 + rho)exp(−2rho)]/R,
K = ⟨a|1/r_B|b⟩ = q(1 + rho)exp(−rho).

dS and dK denote the expressions for dS/dR and dK/dR. Dp is the force with which the density b² pulls A towards B: by Gauss's law, the charge it holds within radius R of B, divided by R². For the exact ground state at large R, the second-order dipole polarisation energy −9/(4R⁴) is also taken as given.
-/

open Real

namespace HDistanceDerivativesOfTheTwo

/-- Minus the derivative of the Coulomb integral J with respect to R equals Dp = [1 − exp(−2rho)(1 + 2rho + 2rho²)]/R², the expression for the pull of the density b² on proton A. -/
theorem neg_deriv_coulomb_integral_eq_gauss_pull (R q rho Dp : ℝ) (hR : 0 < R) (hq : 0 < q) (erho : rho = q * R)
    (eDp : Dp = (1 - exp ((-2) * rho) * (1 + 2 * rho + 2 * rho ^ 2)) / R ^ 2) :
    -deriv (fun R ↦ (1 - (1 + q * R) * exp ((-2) * (q * R))) / R) R = Dp := by
  subst eDp erho
  have hder : HasDerivAt (fun R ↦ (1 - (1 + q * R) * exp ((-2) * (q * R))) / R) _ R :=
    (((((hasDerivAt_id' _).const_mul q).const_add 1).fun_mul (((hasDerivAt_id' _).const_mul q).const_mul (-2)).exp).const_sub 1).fun_div (hasDerivAt_id' _) (by positivity)
  rw [hder.deriv]
  ring

/-- At fixed exponent q, the derivative of the overlap integral S with respect to R is −q·rho·(1 + rho)·exp(−rho)/3. -/
theorem deriv_overlap_integral (R q rho dS : ℝ) (hR : 0 < R) (hq : 0 < q) (erho : rho = q * R)
    (edS : dS = (-q) * rho * (1 + rho) * exp (-rho) / 3) :
    deriv (fun R ↦ exp (-(q * R)) * (1 + q * R + (q * R) ^ 2 / 3)) R = dS := by
  subst edS erho
  have hder : HasDerivAt (fun R ↦ exp (-(q * R)) * (1 + q * R + (q * R) ^ 2 / 3)) _ R :=
    ((hasDerivAt_id' _).const_mul q).fun_neg.exp.fun_mul ((((hasDerivAt_id' _).const_mul q).const_add 1).fun_add ((((hasDerivAt_id' _).const_mul q).fun_pow 2).div_const 3))
  rw [hder.deriv]
  ring

/-- At fixed exponent q, the derivative of the exchange integral K with respect to R is −q²·rho·exp(−rho). -/
theorem deriv_exchange_integral (R q rho dK : ℝ) (hR : 0 < R) (hq : 0 < q) (erho : rho = q * R)
    (edK : dK = (-q ^ 2) * rho * exp (-rho)) :
    deriv (fun R ↦ q * (1 + q * R) * exp (-(q * R))) R = dK := by
  subst edK erho
  have hder : HasDerivAt (fun R ↦ q * (1 + q * R) * exp (-(q * R))) _ R :=
    ((((hasDerivAt_id' _).const_mul q).const_add 1).const_mul q).fun_mul ((hasDerivAt_id' _).const_mul q).fun_neg.exp
  rw [hder.deriv]
  ring

/-- Minus the derivative of the polarisation energy −9/(4R⁴) with respect to R is −9/R⁵, an attractive force. -/
theorem force_from_dipole_polarisation_energy (R : ℝ) (hR : 0 < R) :
    -deriv (fun R ↦ (-9) / (4 * R ^ 4)) R = (-9) / R ^ 5 := by
  have hder : HasDerivAt (fun R ↦ (-9) / (4 * R ^ 4)) _ R :=
    (hasDerivAt_const _ (-9)).fun_div (((hasDerivAt_id' _).fun_pow 4).const_mul 4) (by positivity)
  rw [hder.deriv]
  field_simp
  ring

end HDistanceDerivativesOfTheTwo
